import Mathlib

/-!
# Electron and hole capture at an interface state in steady state

An interface state in the gap of a semiconductor exchanges carriers with the conduction band and the valence band independently, with the same capture coefficient c for electrons and holes. Carriers obey Boltzmann statistics, and the degeneracy factor of the state is one. The electron and hole densities per volume at the surface are n and p. Emission from the state is described by the densities u = nᵢ exp((E − Eᵢ)/kT) for electrons and v = nᵢ exp(−(E − Eᵢ)/kT) for holes, where E is the energy of the state, Eᵢ the intrinsic level and nᵢ the intrinsic density. The occupancy f of the state by an electron has its steady-state value (n + v)/(n + p + u + v). Rates are per state and divided by c.
-/

open Real

namespace ElectronAndHoleCaptureAtAn

/-- At the occupancy f = (n + v)/(n + p + u + v), the net rate at which the state gains electrons from the conduction band, divided by c, is (np − uv)/(n + p + u + v). -/
theorem net_electron_capture_at_steady_state_occupancy (n p u v f : ℝ) (hn : 0 < n) (hp : 0 < p) (hu : 0 < u) (hv : 0 < v)
    (ef : f = (n + v) / (n + p + u + v)) :
    n * (1 - f) - u * f = (n * p - u * v) / (n + p + u + v) := by
  subst ef
  field_simp
  ring

/-- At the occupancy f = (n + v)/(n + p + u + v), the net rate at which the state loses electrons to the valence band, divided by c, is (np − uv)/(n + p + u + v). -/
theorem net_hole_capture_at_steady_state_occupancy (n p u v f : ℝ) (hn : 0 < n) (hp : 0 < p) (hu : 0 < u) (hv : 0 < v)
    (ef : f = (n + v) / (n + p + u + v)) :
    p * f - v * (1 - f) = (n * p - u * v) / (n + p + u + v) := by
  subst ef
  field_simp
  ring

end ElectronAndHoleCaptureAtAn
